import Mathlib

/-!
# Vector potential for a tilted field in a uniaxial superconductor

A uniaxial superconductor has its c axis along z and is isotropic in the xy plane. To find its upper critical field, one takes a uniform induction of magnitude B in the xz plane, at the angle θ to the c axis, with components B(sin θ, 0, cos θ). The vector potential is chosen as A = (0, Bu, 0), where u = x cos θ − z sin θ is the coordinate in the xz plane perpendicular to the field. The curl of A is then B(−∂u/∂z, 0, ∂u/∂x). The theorems compute the two derivatives of u in this expression. In them, x and z are the Cartesian coordinates and th is the angle θ in radians, assumed positive.
-/

open Real

namespace VectorPotentialForATiltedField

/-- For θ > 0, the coordinate u = x cos θ − z sin θ satisfies −∂u/∂z = sin θ at fixed x. This is the x component of the curl of A = (0, Bu, 0), divided by B. -/
theorem neg_z_derivative_of_rotated_coordinate_eq_sin (x z th : ℝ) (hth : 0 < th) :
    -deriv (fun z ↦ x * cos th - z * sin th) z = sin th := by
  have hder : HasDerivAt (fun z ↦ x * cos th - z * sin th) _ z :=
    ((hasDerivAt_id' _).mul_const (sin th)).const_sub (x * cos th)
  rw [hder.deriv]
  ring

/-- For θ > 0, the coordinate u = x cos θ − z sin θ satisfies ∂u/∂x = cos θ at fixed z. This is the z component of the curl of A = (0, Bu, 0), divided by B. -/
theorem x_derivative_of_rotated_coordinate_eq_cos (x z th : ℝ) (hth : 0 < th) :
    deriv (fun x ↦ x * cos th - z * sin th) x = cos th := by
  have hder : HasDerivAt (fun x ↦ x * cos th - z * sin th) _ x :=
    ((hasDerivAt_id' _).mul_const (cos th)).sub_const (z * sin th)
  rw [hder.deriv]
  ring

end VectorPotentialForATiltedField
